import Mathlib

/-!
# Sublattice order of the hard-core lattice gas on the Bethe lattice: two algebraic steps

Particles with activity λ occupy a Bethe lattice with coordination number z ≥ 3; neighbouring sites cannot both be occupied. The theorems treat z as a positive real number. The cavity ratio R, a branch's partition function with its root occupied divided by that with its root empty, obeys the recursion R ↦ λ/(1+R)^(z−1). A fixed point R describes the uniform state, with coverage R/(1+2R). This state becomes unstable to sublattice order at R = 1/(z−2), at the activity λ_c.

The ordered state is a two-cycle R_A, R_B of the recursion, parametrised by s through exp(2s) = (1+R_A)/(1+R_B). Its activity is λ = sinh(s)·sinh((z−1)s)^(z−1)/sinh((z−2)s)^z. Expanding for small s gives ln(λ/λ_c) = [1 + (z−1)³ − z(z−2)²]·s²/6 + O(s⁴). These relations are taken as given; the theorems simplify the resulting expressions in z.
-/

open Real

namespace SublatticeOrderOfTheHardCore

/-- At the critical cavity ratio R = 1/(z−2), the uniform coverage R/(1+2R) equals 1/z, provided z > 0 and the denominators z−2 and 1+2R are nonzero. -/
theorem uniform_coverage_at_critical_ratio_eq_inv_coordination (z : ℝ) (hz : 0 < z) (hne : 1 + 2 * (1 / (z - 2)) ≠ 0) (hne1 : z - 2 ≠ 0) :
    1 / (z - 2) / (1 + 2 * (1 / (z - 2))) = 1 / z := by
  grind

/-- The expression 1 + (z−1)³ − z(z−2)², which is the coefficient of s²/6 in ln(λ/λ_c) for the ordered state, equals z(z−1). -/
theorem log_activity_quadratic_coefficient_simplifies (z : ℝ) (hz : 0 < z) :
    1 + (z - 1) ^ 3 - z * (z - 2) ^ 2 = z * (z - 1) := by
  ring

end SublatticeOrderOfTheHardCore
